import Mathlib

/-!
# Algebraic steps toward the quantum synchrotron spectrum

An ultrarelativistic Dirac electron moves perpendicular to a uniform magnetic field B and emits one photon, treated in first-order perturbation theory at small angles (ħ=c=1). The electron has mass ms, initial energy Ea and final energy Eb = (1−sf)·Ea, where sf·Ea is the photon's momentum along the orbit's tangent. Transverse to this tangent, (px, py) is the electron's initial momentum, (kx, ky) the photon's, and (qx, qy) = (px−kx/sf, py−ky/sf) the electron's momentum relative to the photon direction. Fo = eB is the Lorentz force and χ = Ea·Fo/ms³ the quantum parameter. The squared emission amplitude involves two times with difference τ = 2·ms·v/Fo. The dimensionless variable v is complex in the spectrum's integral, but real and positive in these theorems. Further, aa = sf·τ/(2·Eb) and lams = sf/(χ·(1−sf)), while Ds = 1+(1−sf)² comes from the spin and polarisation sums.
-/

open Real

namespace AlgebraicStepsTowardTheQuantumSynchrotron

/-- The rate at which the phases of the final and initial states separate, given by the small-angle energy terms of the photon plus the final electron minus the initial electron, equals sf·(ms² + qx² + qy²)/(2·Eb). -/
theorem emission_phase_rate_in_relative_momentum (ms Ea sf px py qx qy Eb kx ky : ℝ) (hms : 0 < ms) (hEa : 0 < Ea) (hsf : 0 < sf)
    (hne : 2 * Eb ≠ 0) (eEb : Eb = (1 - sf) * Ea) (ekx : kx = sf * (px - qx))
    (eky : ky = sf * (py - qy)) :
    (kx ^ 2 + ky ^ 2) / (2 * sf * Ea) + (ms ^ 2 + (px - kx) ^ 2 + (py - ky) ^ 2) / (2 * Eb) - (ms ^ 2 + px ^ 2 + py ^ 2) / (2 * Ea) = sf * (ms ^ 2 + qx ^ 2 + qy ^ 2) / (2 * Eb) := by
  subst eky ekx eEb
  grind

/-- With the time difference τ = 2·ms·v/Fo, the phase aa·(ms² + Fo²·τ²/12) in the squared emission amplitude equals the cubic Airy phase lams·(v + v³/3). -/
theorem emission_phase_in_airy_form (ms Ea Fo v sf Eb aa lams : ℝ) (hms : 0 < ms) (hEa : 0 < Ea) (hFo : 0 < Fo) (hv : 0 < v)
    (hsf : 0 < sf) (hne : 2 * Eb ≠ 0) (hne1 : Ea * Fo / ms ^ 3 * (1 - sf) ≠ 0)
    (eEb : Eb = (1 - sf) * Ea) (eaa : aa = sf * (2 * ms * v / Fo) / (2 * Eb))
    (elams : lams = sf / (Ea * Fo / ms ^ 3 * (1 - sf))) :
    aa * (ms ^ 2 + Fo ^ 2 * (2 * ms * v / Fo) ^ 2 / 12) = lams * (v + v ^ 3 / 3) := by
  subst elams eaa eEb
  field_simp
  ring

/-- The bracket Ds·(−(1 + v²) − v²) + sf², which appears in the integrand of the power spectrum after an integration by parts, equals −2·(1 − sf) − 2·Ds·v². -/
theorem spectrum_integrand_bracket_simplifies (v sf Ds : ℝ) (hv : 0 < v) (hsf : 0 < sf) (eDs : Ds = 1 + (1 - sf) ^ 2) :
    Ds * ((-(1 + v ^ 2)) - v ^ 2) + sf ^ 2 = (-2) * (1 - sf) - 2 * Ds * v ^ 2 := by
  subst eDs
  ring

end AlgebraicStepsTowardTheQuantumSynchrotron
